import Mathlib

/-!
# Ion entry energy and current balance at an electron-emitting floating wall

A plane, steady, collisionless sheath separates a plasma from a floating wall that emits electrons at rest. Ions are cold and singly charged; plasma electrons have a Boltzmann density with temperature T_e (in energy units). The potential is zero at the sheath edge and φ_w < 0 at the wall, and z = −eφ_w/T_e. The yield g is the emitted electron flux divided by the plasma-electron flux reaching the wall. At the sheath edge, rg is the density ratio of emitted to plasma electrons, bg is the emitted fraction of all electrons, and eg is the ion kinetic energy divided by T_e, in the marginal case of the Bohm criterion. The symbols r1 and e1 are rg and eg with g = 1. To leading order in √(m/M), a2 is (1 − g)²/(m/M), with electron mass m and ion mass M.
-/

open Real

namespace IonEntryEnergyAndCurrentBalance

/-- The ion entry energy eg = (1 + rg)/(2 − rg/z) satisfies the marginal Bohm condition with electron emission, 1/(2·eg) = 1 − bg − bg/(2z). -/
theorem ion_entry_energy_satisfies_marginal_bohm_condition (z g rg bg eg : ℝ) (hz : 0 < z) (hg : 0 < g) (hne : 2 - rg / z ≠ 0) (hne1 : 2 * eg ≠ 0)
    (erg : rg = g * exp (-z) / (2 * √(π * z))) (ebg : bg = rg / (1 + rg))
    (eeg : eg = (1 + rg) / (2 - rg / z)) :
    1 / (2 * eg) = 1 - bg - bg / (2 * z) := by
  subst eeg ebg erg
  field_simp
  ring

/-- The squared scaled yield deficit a2, given as a function of z and r1 alone, equals 4π·e1·exp(2z)·(1 + r1)², its form in terms of the ion entry energy e1. -/
theorem scaled_yield_deficit_sq_in_terms_of_ion_energy (z r1 a2 e1 : ℝ) (hz : 0 < z) (hne : 1 - r1 / (2 * z) ≠ 0)
    (hne1 : 2 - 1 * exp (-z) / (2 * √(π * z)) / z ≠ 0)
    (er1 : r1 = 1 * exp (-z) / (2 * √(π * z)))
    (ea2 : a2 = 2 * π * exp (2 * z) * (1 + r1) ^ 3 / (1 - r1 / (2 * z)))
    (ee1 : e1 = (1 + 1 * exp (-z) / (2 * √(π * z))) / (2 - 1 * exp (-z) / (2 * √(π * z)) / z)) :
    a2 = 4 * π * e1 * exp (2 * z) * (1 + r1) ^ 2 := by
  subst ee1 ea2 er1
  field_simp
  ring

end IonEntryEnergyAndCurrentBalance
